import Mathlib

/-!
# Displaced atoms and vacancy recombination in ion-implanted silicon

Silicon ions implanted into silicon displace atoms, each leaving a vacancy at its start and becoming an interstitial at its end.

For the displacement step, z is the depth below the surface in units of a fixed length, and z·exp(−z) is the example profile of displaced atoms per unit depth, counted where they start. Every atom moves from its starting depth to (1 + u) times that depth, so u is the displacement divided by the starting depth.

For the recombination step, interstitials and vacancies at one depth annihilate in pairs after the implantation, without migration in depth or other sinks. Here t is the time since the end of the implantation, k0 the recombination coefficient, d0 the interstitial concentration minus the vacancy concentration (positive), c0 the vacancy concentration at t = 0, and cv the vacancy concentration at time t.
-/

open Real

namespace DisplacedAtomsAndVacancyRecombinationIn

/-- For the starting profile z·exp(−z), the density of atoms arriving at depth z changes with u, at u = 0, at a rate equal to minus the depth derivative of the profile times z. -/
theorem deriv_arrival_density_eq_neg_deriv_profile_mul_depth (z : ℝ) (hz : 0 < z) :
    deriv (fun u ↦ z / (1 + u) * exp ((-z) / (1 + u)) / (1 + u)) 0 = -deriv (fun z ↦ z * exp (-z) * z) z := by
  have hder1 : HasDerivAt (fun u ↦ z / (1 + u) * exp ((-z) / (1 + u)) / (1 + u)) _ 0 :=
    (((hasDerivAt_const _ z).fun_div ((hasDerivAt_id' _).const_add 1) (by positivity)).fun_mul ((hasDerivAt_const _ (-z)).fun_div ((hasDerivAt_id' _).const_add 1) (by positivity)).exp).fun_div ((hasDerivAt_id' _).const_add 1) (by positivity)
  have hder2 : HasDerivAt (fun z ↦ z * exp (-z) * z) _ z :=
    ((hasDerivAt_id' _).fun_mul (hasDerivAt_id' _).fun_neg.exp).fun_mul (hasDerivAt_id' _)
  rw [hder1.deriv, hder2.deriv]
  ring

/-- The closed-form vacancy concentration satisfies the pair recombination rate equation: its time derivative is −k0 times the vacancy concentration cv times the interstitial concentration cv + d0. -/
theorem vacancy_concentration_satisfies_recombination_rate (k0 d0 c0 t cv : ℝ) (hk0 : 0 < k0) (hd0 : 0 < d0) (hc0 : 0 < c0) (ht : 0 < t)
    (hne : (c0 + d0) * exp (k0 * d0 * t) - c0 ≠ 0)
    (ecv : cv = d0 * c0 / ((c0 + d0) * exp (k0 * d0 * t) - c0)) :
    deriv (fun t ↦ d0 * c0 / ((c0 + d0) * exp (k0 * d0 * t) - c0)) t = (-k0) * cv * (cv + d0) := by
  subst ecv
  have hder : HasDerivAt (fun t ↦ d0 * c0 / ((c0 + d0) * exp (k0 * d0 * t) - c0)) _ t :=
    (hasDerivAt_const _ (d0 * c0)).fun_div ((((hasDerivAt_id' _).const_mul (k0 * d0)).exp.const_mul (c0 + d0)).sub_const c0) hne
  rw [hder.deriv]
  grind

end DisplacedAtomsAndVacancyRecombinationIn
